import Mathlib

/-!
# Spin contamination and energy lowering beyond the Coulson–Fischer point

Two opposite-spin electrons on equivalent centres a distance R apart occupy the orbitals g·cosθ ± u·sinθ (g even, u odd, orthonormal). Restricted Hartree–Fock (RHF) has θ = 0. The following expressions are taken as given.

The energy is E_RHF + a·sin²θ + b·sin⁴θ, and ⟨S²⟩ = 4q(1−q) in units of ħ², with q = sin²θ. The unrestricted (UHF) branch q = −a/(2b) exists beyond the Coulson–Fischer separation R_c. With dlt = R−R_c, we take a = −al·dlt + asec·dlt² and b = Bq + bfir·dlt, where al, asec, Bq and bfir are positive constants.

For the Hubbard dimer with hopping ts > 0 and on-site repulsion Us > 0, the electronic energy (without the core–core term) is −2·ts·cos2θ + (Us/2)·cos²2θ. For Us > 2·ts, its UHF minimum lies at cos2θ = 2·ts/Us.
-/

open Real

namespace SpinContaminationAndEnergyLoweringBeyond

/-- The expression 4q(1−q) for ⟨S²⟩ on the unrestricted branch, with q = −a/(2b), has derivative 2·al/Bq with respect to dlt at dlt = 0. -/
theorem spin_contamination_slope_at_coulson_fischer_point (al Bq asec bfir : ℝ) (hal : 0 < al) (hBq : 0 < Bq) (hasec : 0 < asec) (hbfir : 0 < bfir)
    (hne : 2 * (Bq + bfir * 0) ≠ 0) :
    deriv (fun dlt ↦ 4 * ((-((-al) * dlt + asec * dlt ^ 2)) / (2 * (Bq + bfir * dlt))) * (1 - (-((-al) * dlt + asec * dlt ^ 2)) / (2 * (Bq + bfir * dlt)))) 0 = 2 * al / Bq := by
  have hder : HasDerivAt (fun dlt ↦ 4 * ((-((-al) * dlt + asec * dlt ^ 2)) / (2 * (Bq + bfir * dlt))) * (1 - (-((-al) * dlt + asec * dlt ^ 2)) / (2 * (Bq + bfir * dlt)))) _ 0 :=
    (((((hasDerivAt_id' _).const_mul (-al)).fun_add (((hasDerivAt_id' _).fun_pow 2).const_mul asec)).fun_neg.fun_div ((((hasDerivAt_id' _).const_mul bfir).const_add Bq).const_mul 2) (by positivity)).const_mul 4).fun_mul (((((hasDerivAt_id' _).const_mul (-al)).fun_add (((hasDerivAt_id' _).fun_pow 2).const_mul asec)).fun_neg.fun_div ((((hasDerivAt_id' _).const_mul bfir).const_add Bq).const_mul 2) (by positivity)).const_sub 1)
  rw [hder.deriv]
  field_simp
  ring

/-- Substituting 2·ts/Us for cos2θ in the electronic energy of the Hubbard dimer gives −2·ts²/Us. -/
theorem hubbard_dimer_uhf_electronic_energy (ts Us : ℝ) (hts : 0 < ts) (hUs : 0 < Us) :
    (-2) * ts * (2 * ts / Us) + Us * (2 * ts / Us) ^ 2 / 2 = (-2) * ts ^ 2 / Us := by
  field_simp
  ring

/-- For the Hubbard dimer, the UHF electronic energy expression −2·ts²/Us minus the RHF electronic energy −2·ts + Us/2 equals −(Us − 2·ts)²/(2·Us). -/
theorem hubbard_dimer_uhf_minus_rhf_energy (ts Us : ℝ) (hts : 0 < ts) (hUs : 0 < Us) :
    (-2) * ts ^ 2 / Us - ((-2) * ts + Us / 2) = (-(Us - 2 * ts) ^ 2) / (2 * Us) := by
  field_simp
  ring

end SpinContaminationAndEnergyLoweringBeyond
